import Mathlib

/-!
# Electrophoresis of a sphere with surface conduction: ion potentials, salt perturbation and outer flow

A positively charged insulating sphere of radius a, with a thin, highly charged double layer, moves with velocity U through a 1:1 electrolyte in a weak field E. Here r is the distance from the centre in units of a, th the polar angle from the field direction, and d the Dukhin number, measuring counterion surface conduction relative to bulk conduction.

The following outer fields are premises. In units of eEa (e the elementary charge), the electrochemical potentials are g₁ = (r + b₁/r²) cos th for counterions, with b₁ = (1 − 4d)/(2 + 4d), and g₂ = −(r + 1/(2r²)) cos th for co-ions. Their mean is the relative change of salt concentration in units of eEa/kT (kT the thermal energy). In the sphere's frame the velocity potential, in units of Ua, is −(r + 1/(2r²)) cos th. The layer's edge is r = 1.
-/

open Real

namespace ElectrophoresisOfASphereWithSurface

/-- For d > 0 and th > 0, the counterion electrochemical potential g₁ evaluated at the edge of the layer, r = 1, equals (3/2) cos th/(1 + 2d). -/
theorem counterion_potential_at_layer_edge (d th : ℝ) (hd : 0 < d) (hth : 0 < th) :
    (1 + (1 - 4 * d) / (2 + 4 * d) / 1 ^ 2) * cos th = 3 / 2 * cos th / (1 + 2 * d) := by
  field_simp
  ring

/-- For d > 0 and th > 0, the mean of g₁ and g₂ at r = 1, which is the relative change of salt concentration in units of eEa/kT, equals −(3/2) cos th · d/(1 + 2d). -/
theorem salt_perturbation_at_layer_edge (d th : ℝ) (hd : 0 < d) (hth : 0 < th) :
    ((1 + (1 - 4 * d) / (2 + 4 * d) / 1 ^ 2) * cos th + (-(1 + 1 / (2 * 1 ^ 2))) * cos th) / 2 = (-(3 / 2)) * cos th * d / (1 + 2 * d) := by
  field_simp
  ring

/-- For r > 0 and th > 0, the derivative of the velocity potential −(r + 1/(2r²)) cos th with respect to th, divided by r, equals (1 + 1/(2r³)) sin th. This is the tangential velocity of the outer flow in units of U. -/
theorem tangential_velocity_from_outer_flow_potential (r th : ℝ) (hr : 0 < r) (hth : 0 < th) :
    deriv (fun th ↦ (-(r + 1 / (2 * r ^ 2))) * cos th) th / r = (1 + 1 / (2 * r ^ 3)) * sin th := by
  have hder : HasDerivAt (fun th ↦ (-(r + 1 / (2 * r ^ 2))) * cos th) _ th :=
    (hasDerivAt_id' _).cos.const_mul (-(r + 1 / (2 * r ^ 2)))
  rw [hder.deriv]
  field_simp

end ElectrophoresisOfASphereWithSurface
